import Mathlib

/-!
# Spin coupling of a lanthanide 4f shell to one s electron: the two values of 2Ŝ·ŝ

An open lanthanide 4f shell with spin operator Ŝ interacts with one valence s electron with spin operator ŝ and spin ½. With fixed radial functions and a fixed number of 4f electrons, the exchange term omitted by the configuration average is proportional to Ŝ·ŝ. Angular momenta are in units of ħ. The symbol Sq is the spin quantum number S of the shell (not its square). Physically S ≥ ½, and the theorems take Sq to be any positive real number. The total spin S_t is S + ½ or S − ½. Squaring Ŝ + ŝ gives 2Ŝ·ŝ = S_t(S_t + 1) − S(S + 1) − 3/4, where 3/4 is the eigenvalue of ŝ². This relation is taken as given, and the theorems evaluate its right-hand side algebraically for the two total spins.
-/

open Real

namespace SpinCouplingOfALanthanideF

/-- For total spin S_t = S + ½, the expression S_t(S_t + 1) − S(S + 1) − 3/4 for 2Ŝ·ŝ equals S. -/
theorem twice_spin_product_for_higher_total_spin (Sq : ℝ) (hSq : 0 < Sq) :
    (Sq + 1 / 2) * (Sq + 3 / 2) - Sq * (Sq + 1) - 3 / 4 = Sq := by
  ring

/-- For total spin S_t = S − ½, the expression S_t(S_t + 1) − S(S + 1) − 3/4 for 2Ŝ·ŝ equals −(S + 1). -/
theorem twice_spin_product_for_lower_total_spin (Sq : ℝ) (hSq : 0 < Sq) :
    (Sq - 1 / 2) * (Sq + 1 / 2) - Sq * (Sq + 1) - 3 / 4 = -(Sq + 1) := by
  ring

end SpinCouplingOfALanthanideF
